import Mathlib

/-!
# Tower indices and a sudden frequency change in a parabolic quantum well

An electron of effective mass m has the Hamiltonian H = p²/2m + mω²x²/2 + g/x². The barrier parameter is lam = 2mg/ħ². The states form su(1,1) towers with index k and energies 2ħω(n + k), n = 0, 1, 2, … A tower's lowest state is proportional to ξˢ·exp(−ξ²/2), where ξ = x√(mω/ħ) and s = 2k − 1/2. The eigenvalue equation requires s(s − 1) = lam.

The frequency is then changed instantaneously to ω′, with the electron initially in the lowest state of a tower. Here kk is the index k, rr = ω′/ω is the frequency ratio, and tr = (rr − 1)/(rr + 1). Taken as premises are the new levels 2ħω′(n + kk) and the mean level number after the change, ⟨n⟩ = 2·kk·tr²/(1 − tr²).
-/

open Real

namespace TowerIndicesAndASuddenFrequency

/-- For lam > 0, the index k = (1 + √(1/4 + lam))/2 gives an exponent s = 2k − 1/2 that satisfies s(s − 1) = lam. -/
theorem upper_index_satisfies_exponent_condition (lam : ℝ) (hlam : 0 < lam) :
    (2 * ((1 + √(1 / 4 + lam)) / 2) - 1 / 2) * (2 * ((1 + √(1 / 4 + lam)) / 2) - 1 / 2 - 1) = lam := by
  grind

/-- For lam > 0, the index k = (1 − √(1/4 + lam))/2 gives an exponent s = 2k − 1/2 that satisfies s(s − 1) = lam. -/
theorem lower_index_satisfies_exponent_condition (lam : ℝ) (hlam : 0 < lam) :
    (2 * ((1 - √(1 / 4 + lam)) / 2) - 1 / 2) * (2 * ((1 - √(1 / 4 + lam)) / 2) - 1 / 2 - 1) = lam := by
  grind

/-- For positive kk and rr, with tr = (rr − 1)/(rr + 1) and tr² ≠ 1, the expression 2·rr·(kk + 2·kk·tr²/(1 − tr²)) for the mean final energy in units of ħω equals kk·(1 + rr²). -/
theorem mean_energy_after_frequency_change_closed_form (kk rr tr : ℝ) (hkk : 0 < kk) (hrr : 0 < rr) (hne : 1 - tr ^ 2 ≠ 0)
    (etr : tr = (rr - 1) / (rr + 1)) :
    2 * rr * (kk + 2 * kk * tr ^ 2 / (1 - tr ^ 2)) = kk * (1 + rr ^ 2) := by
  subst etr
  grind

end TowerIndicesAndASuddenFrequency
